import Mathlib

/-!
# Filling of electron traps in the tail of a depletion region

A filling pulse lets electrons reach gold acceptors in the depleted zone of n-type silicon. Each trap is modelled as one level that is either empty or holds one electron. The traps are empty before the pulse and too dilute to alter the potential. Electrons take up their Boltzmann distribution at once when the pulse starts, so the electron density at each depth stays constant during the pulse. Holes are left out.

t is the time since the start of the pulse; at the end of the pulse it is the pulse length. g is the capture rate of an empty trap at one depth, the capture coefficient times the electron density there. q is the emission rate of a filled trap. The filling front is the depth at which the capture rate equals 1/t, with t the pulse length.
-/

open Real

namespace FillingOfElectronTrapsInThe

/-- The filled fraction f(t) = g/(g + q) · (1 − exp(−(g + q)t)) satisfies the rate equation of capture and emission, df/dt = g − (g + q)f, at every time t > 0. -/
theorem filled_fraction_satisfies_rate_equation (t g q : ℝ) (ht : 0 < t) (hg : 0 < g) (hq : 0 < q) :
    deriv (fun t ↦ g / (g + q) * (1 - exp ((-(g + q)) * t))) t = g - (g + q) * (g / (g + q) * (1 - exp ((-(g + q)) * t))) := by
  have hder : HasDerivAt (fun t ↦ g / (g + q) * (1 - exp ((-(g + q)) * t))) _ t :=
    (((hasDerivAt_id' _).const_mul (-(g + q))).exp.const_sub 1).const_mul (g / (g + q))
  rw [hder.deriv]
  field_simp
  ring

/-- At the filling front, where the capture rate is 1/t, the formula for the filled fraction at the end of a pulse of length t becomes (1 − exp(−(1 + qt)))/(1 + qt). -/
theorem filled_fraction_at_filling_front (t q : ℝ) (ht : 0 < t) (hq : 0 < q) :
    1 / t / (1 / t + q) * (1 - exp ((-(1 / t + q)) * t)) = (1 - exp (-(1 + q * t))) / (1 + q * t) := by
  field_simp

end FillingOfElectronTrapsInThe
